import Mathlib

/-!
# Sticking over an energy threshold: normal versus total translational energy

Molecules of mass m from an ideal Maxwell gas strike a flat surface. They react if their normal translational energy (normal rule) or total translational energy (total rule) exceeds a constant threshold e0. With thermal energy q = kT and x = e0/q, the sticking coefficient S is taken as exp(−x) under the normal rule and (1+x)·exp(−x) under the total rule. The impingement flux at pressure p is Γ = p/√(2πmq). A quantity's apparent activation energy is q² times the q-derivative of its logarithm. The symbol cc is cos²θ, with θ the incidence angle from the normal. For irreversibly filling sites of density Nₛ, rate is ΓS/Nₛ and t is the dose time. Finally, yy is a total-rule threshold divided by kT; it reproduces the normal-rule S when yy − ln(1+yy) = x.
-/

open Real

namespace StickingOverAnEnergyThresholdNormal

/-- The derivative of cc·exp(−x/cc) with respect to cc is (1 + x/cc)·exp(−x/cc), the fraction of impacts at fixed cc = cos²θ that react under the normal rule. -/
theorem antiderivative_of_reacting_fraction_at_fixed_angle (x cc : ℝ) (hx : 0 < x) (hcc : 0 < cc) :
    deriv (fun cc ↦ cc * exp ((-x) / cc)) cc = (1 + x / cc) * exp ((-x) / cc) := by
  have hder : HasDerivAt (fun cc ↦ cc * exp ((-x) / cc)) _ cc :=
    (hasDerivAt_id' _).fun_mul ((hasDerivAt_const _ (-x)).fun_div (hasDerivAt_id' _) (by positivity)).exp
  rw [hder.deriv]
  field_simp
  ring

/-- The apparent activation energy of the normal-rule sticking coefficient exp(−e0/q) equals the threshold e0. -/
theorem normal_rule_activation_energy_eq_threshold (q e0 : ℝ) (hq : 0 < q) (he0 : 0 < e0) :
    q ^ 2 * deriv (fun q ↦ log (exp ((-e0) / q))) q = e0 := by
  have hder : HasDerivAt (fun q ↦ log (exp ((-e0) / q))) _ q :=
    ((hasDerivAt_const _ (-e0)).fun_div (hasDerivAt_id' _) (by positivity)).exp.log (by positivity)
  rw [hder.deriv]
  field_simp
  ring

/-- The apparent activation energy of the total-rule sticking coefficient (1 + e0/q)·exp(−e0/q) is e0²/(e0 + q). -/
theorem total_rule_activation_energy (q e0 : ℝ) (hq : 0 < q) (he0 : 0 < e0) :
    q ^ 2 * deriv (fun q ↦ log ((1 + e0 / q) * exp ((-e0) / q))) q = e0 ^ 2 / (e0 + q) := by
  have hder : HasDerivAt (fun q ↦ log ((1 + e0 / q) * exp ((-e0) / q))) _ q :=
    ((((hasDerivAt_const _ e0).fun_div (hasDerivAt_id' _) (by positivity)).const_add 1).fun_mul ((hasDerivAt_const _ (-e0)).fun_div (hasDerivAt_id' _) (by positivity)).exp).log (by positivity)
  rw [hder.deriv]
  field_simp
  ring

/-- The threshold e0 exceeds the total-rule apparent activation energy e0²/(e0 + q) by e0·q/(e0 + q). -/
theorem threshold_minus_total_rule_activation_energy (q e0 : ℝ) (hq : 0 < q) (he0 : 0 < e0) :
    e0 - e0 ^ 2 / (e0 + q) = e0 * q / (e0 + q) := by
  field_simp
  ring

/-- Under the total rule, the reaction rate per unit pressure, ΓS/p = (1 + e0/q)·exp(−e0/q)/√(2πmq), has the apparent activation energy e0²/(e0 + q) − q/2. -/
theorem total_rule_rate_activation_energy_at_fixed_pressure (m q e0 : ℝ) (hm : 0 < m) (hq : 0 < q) (he0 : 0 < e0) :
    q ^ 2 * deriv (fun q ↦ log ((1 + e0 / q) * exp ((-e0) / q) / √(2 * π * m * q))) q = e0 ^ 2 / (e0 + q) - q / 2 := by
  have hder : HasDerivAt (fun q ↦ log ((1 + e0 / q) * exp ((-e0) / q) / √(2 * π * m * q))) _ q :=
    (((((hasDerivAt_const _ e0).fun_div (hasDerivAt_id' _) (by positivity)).const_add 1).fun_mul ((hasDerivAt_const _ (-e0)).fun_div (hasDerivAt_id' _) (by positivity)).exp).fun_div (((hasDerivAt_id' _).const_mul (2 * π * m)).sqrt (by positivity)) (by positivity)).log (by positivity)
  rw [hder.deriv]
  field_simp
  rw [Real.sq_sqrt (by positivity)]
  ring

/-- For t > 0, the filled fraction of sites χ = 1 − exp(−rate·t) satisfies the uptake equation dχ/dt = rate·(1 − χ). -/
theorem filled_fraction_satisfies_uptake_equation (rate t : ℝ) (hrate : 0 < rate) (ht : 0 < t) :
    deriv (fun t ↦ 1 - exp ((-rate) * t)) t = rate * (1 - (1 - exp ((-rate) * t))) := by
  have hder : HasDerivAt (fun t ↦ 1 - exp ((-rate) * t)) _ t :=
    ((hasDerivAt_id' _).const_mul (-rate)).exp.const_sub 1
  rw [hder.deriv]
  ring

/-- For yy > 0, the function yy − ln(1 + yy), which equals x when the two rules give the same sticking coefficient, has the derivative yy/(1 + yy) with respect to yy. -/
theorem derivative_of_threshold_matching_function (yy : ℝ) (hyy : 0 < yy) :
    deriv (fun yy ↦ yy - log (1 + yy)) yy = yy / (1 + yy) := by
  have hder : HasDerivAt (fun yy ↦ yy - log (1 + yy)) _ yy :=
    (hasDerivAt_id' _).fun_sub (((hasDerivAt_id' _).const_add 1).log (by positivity))
  rw [hder.deriv]
  field_simp
  ring

end StickingOverAnEnergyThresholdNormal
